import Mathlib

/-!
# Allocating measurements among lots, wafers and sites

A balanced plan samples a lots, b wafers per lot and n sites per wafer, from unlimited populations. Lot, wafer and site effects are uncorrelated, with zero mean and standard deviations sl, sw, se; unit costs are cL, cW, cS. Counts are treated as positive reals. One lot mean has variance Gsym, the grand mean Gsym/a.

In the derivative, (p1 + p2/x)(p3 + p4·x) is variance times cost, with x = n, p1 = sl² + sw²/b, p2 = se²/b, p3 = cL + b·cW, p4 = b·cS.

Relative to its minimum, variance times cost is (Σ w·r)(Σ w/r), where w are the optimal budget shares and r the ratios of 1, b, bn to their optimal values. In the ratio identity, x is one ratio, p1 the smallest and p2 the largest. In the last two theorems, x is the spread, largest ratio over smallest.
-/

open Real

namespace AllocatingMeasurementsAmongLotsWafersAnd

/-- The variance Gsym/a of the grand mean, minus the variance of a mean of abn uncorrelated readings each of variance sl² + sw² + se², equals ((bn − 1)·sl² + (n − 1)·sw²)/(abn). -/
theorem nested_minus_uncorrelated_variance (sl sw se a b n Gsym : ℝ) (hsl : 0 < sl) (hsw : 0 < sw) (hse : 0 < se) (ha : 0 < a)
    (hb : 0 < b) (hn : 0 < n) (eGsym : Gsym = sl ^ 2 + sw ^ 2 / b + se ^ 2 / (b * n)) :
    Gsym / a - (sl ^ 2 + sw ^ 2 + se ^ 2) / (a * b * n) = ((b * n - 1) * sl ^ 2 + (n - 1) * sw ^ 2) / (a * b * n) := by
  subst eGsym
  field_simp
  ring

/-- For positive x and positive coefficients, the derivative of the variance–cost product (p1 + p2/x)(p3 + p4·x) with respect to the number of sites x is p1·p4·(1 − x₀²/x²), where x₀² = p2·p3/(p1·p4). -/
theorem deriv_variance_cost_product (x p1 p2 p3 p4 : ℝ) (hx : 0 < x) (hp1 : 0 < p1) (hp2 : 0 < p2) (hp3 : 0 < p3)
    (hp4 : 0 < p4) :
    deriv (fun x ↦ (p1 + p2 / x) * (p3 + p4 * x)) x = p1 * p4 * (1 - p2 * p3 / (p1 * p4) / x ^ 2) := by
  have hder : HasDerivAt (fun x ↦ (p1 + p2 / x) * (p3 + p4 * x)) _ x :=
    (((hasDerivAt_const _ p2).fun_div (hasDerivAt_id' _) (by positivity)).const_add p1).fun_mul (((hasDerivAt_id' _).const_mul p4).const_add p3)
  rw [hder.deriv]
  field_simp
  ring

/-- For a positive allocation ratio x and positive p1 and p2, the product (x − p1)(p2 − x) divided by x equals p1 + p2 − x − p1·p2/x. -/
theorem ratio_gap_product_div_ratio (x p1 p2 : ℝ) (hx : 0 < x) (hp1 : 0 < p1) (hp2 : 0 < p2) :
    (x - p1) * (p2 - x) / x = p1 + p2 - x - p1 * p2 / x := by
  field_simp
  ring

/-- For two ratios 1 and x > 0, each with weight 1/2, the mean of the ratios times the mean of their reciprocals equals (1 + x)²/(4x). -/
theorem equal_weight_two_ratio_product (x : ℝ) (hx : 0 < x) :
    (1 / 2 + x / 2) * (1 / 2 + 1 / (2 * x)) = (1 + x) ^ 2 / (4 * x) := by
  field_simp
  ring

/-- For a positive spread x, the expression (1 + x)²/(4x) equals 1/2 + (x + 1/x)/4. -/
theorem spread_expression_eq_half_add_quarter_sum (x : ℝ) (hx : 0 < x) :
    (1 + x) ^ 2 / (4 * x) = 1 / 2 + (x + 1 / x) / 4 := by
  field_simp
  ring

end AllocatingMeasurementsAmongLotsWafersAnd
